import Mathlib

/-!
# A silicon donor under uniaxial stress: valley shifts and hyperfine curvature

A donor electron in silicon occupies six valleys, each with the same strain-independent ladder of envelope levels, coupled by a central-cell attraction. D = 6Δc is the unstrained A₁–E splitting. For stress along z = [001], x = Ξu(e_zz − e_xx)/(3Δc) is the reduced strain, with Ξu the uniaxial deformation potential. Apart from a common shift, the two z valleys move by xD/3 and the other four by −xD/6.

To second order, the hyperfine constant relative to its unstrained value is 1 − Kx²/18, where K = 3⟨r²⟩ − 2⟨r⟩². Here r = D/(D + ε) for a level at energy ε above 1s, and averages use the level probabilities in the unstrained ground state. With a single higher level, wa is its probability and ra its value of r; the 1s level has probability 1 − wa and r = 1.
-/

open Real

namespace ASiliconDonorUnderUniaxialStress

/-- In units of D, the shifts x/3 of two valleys and −x/6 of the other four have mean square x²/18 over the six valleys. -/
theorem mean_square_valley_shift (x : ℝ) :
    (2 * (x / 3) ^ 2 + 4 * (x / 6) ^ 2) / 6 = x ^ 2 / 18 := by
  ring

/-- For 1s and one higher level with positive wa and ra, the hyperfine curvature factor K = 3⟨r²⟩ − 2⟨r⟩² satisfies K − 1 = wa(1 − ra)(1 − 3ra) − 2[wa(1 − ra)]². -/
theorem hyperfine_curvature_correction_for_one_higher_level (wa ra : ℝ) (hwa : 0 < wa) (hra : 0 < ra) :
    3 * (1 - wa + wa * ra ^ 2) - 2 * (1 - wa + wa * ra) ^ 2 - 1 = wa * (1 - ra) * (1 - 3 * ra) - 2 * (wa * (1 - ra)) ^ 2 := by
  ring

end ASiliconDonorUnderUniaxialStress
